import Mathlib

/-!
# Stationary state and cycle current of a pumped three-level centre

A Cr³⁺ centre is modelled by three levels with energies E₁<E₂<E₃, whose populations obey the Pauli master equation. Wnm is the positive rate from level m to level n. The weights g1, g2, g3 are the rate matrix's minors with row and column 1, 2, 3 deleted, respectively; divided by their sum Z, they give the stationary populations.

At temperature T, za, zb, zc are the downward rates 2→1, 3→2, 3→1 in the dark. Upward thermal rates carry the Boltzmann factors zx=exp(−(E₂−E₁)/kT) and zy=exp(−(E₃−E₂)/kT), with k Boltzmann's constant. A pump adds the rate zR to both 1→3 and 3→1. Thus W12=za, W21=za·zx, W23=zb, W32=zb·zy, W13=zc+zR and W31=zc·zx·zy+zR. For these rates the weights are called v1, v2, v3, and zD abbreviates za·(zb+zc)+zb·zc·zy.
-/

open Real

namespace StationaryStateAndCycleCurrentOf

/-- With the weights g1, g2, g3 in place of the populations, the flow into level 1 equals the flow out of it. -/
theorem weights_balance_level_one (W12 W13 W21 W23 W31 W32 g1 g2 g3 : ℝ) (hW12 : 0 < W12) (hW13 : 0 < W13) (hW21 : 0 < W21)
    (hW23 : 0 < W23) (hW31 : 0 < W31) (hW32 : 0 < W32)
    (eg1 : g1 = W12 * W13 + W12 * W23 + W13 * W32)
    (eg2 : g2 = W21 * W23 + W21 * W13 + W23 * W31)
    (eg3 : g3 = W31 * W32 + W31 * W12 + W32 * W21) :
    W12 * g2 + W13 * g3 = (W21 + W31) * g1 := by
  subst eg3 eg2 eg1
  ring

/-- With the weights g1, g2, g3 in place of the populations, the flow into level 2 equals the flow out of it. -/
theorem weights_balance_level_two (W12 W13 W21 W23 W31 W32 g1 g2 g3 : ℝ) (hW12 : 0 < W12) (hW13 : 0 < W13) (hW21 : 0 < W21)
    (hW23 : 0 < W23) (hW31 : 0 < W31) (hW32 : 0 < W32)
    (eg1 : g1 = W12 * W13 + W12 * W23 + W13 * W32)
    (eg2 : g2 = W21 * W23 + W21 * W13 + W23 * W31)
    (eg3 : g3 = W31 * W32 + W31 * W12 + W32 * W21) :
    W21 * g1 + W23 * g3 = (W12 + W32) * g2 := by
  subst eg3 eg2 eg1
  ring

/-- With the weights g1, g2, g3 in place of the populations, the flow into level 3 equals the flow out of it. -/
theorem weights_balance_level_three (W12 W13 W21 W23 W31 W32 g1 g2 g3 : ℝ) (hW12 : 0 < W12) (hW13 : 0 < W13) (hW21 : 0 < W21)
    (hW23 : 0 < W23) (hW31 : 0 < W31) (hW32 : 0 < W32)
    (eg1 : g1 = W12 * W13 + W12 * W23 + W13 * W32)
    (eg2 : g2 = W21 * W23 + W21 * W13 + W23 * W31)
    (eg3 : g3 = W31 * W32 + W31 * W12 + W32 * W21) :
    W31 * g1 + W32 * g2 = (W13 + W23) * g3 := by
  subst eg3 eg2 eg1
  ring

/-- With the rates of the pumped centre inserted, the weight of level 1 equals v1 = zD + zR·(za + zb·zy). -/
theorem pumped_weight_level_one (za zb zc zR zy zD v1 : ℝ) (hza : 0 < za) (hzb : 0 < zb) (hzc : 0 < zc) (hzR : 0 < zR)
    (hzy : 0 < zy) (ezD : zD = za * (zb + zc) + zb * zc * zy)
    (ev1 : v1 = zD + zR * (za + zb * zy)) :
    za * (zc + zR) + za * zb + (zc + zR) * zb * zy = v1 := by
  subst ev1 ezD
  ring

/-- With the rates of the pumped centre inserted, the weight of level 2 equals v2 = zx·zD + zR·(zb + za·zx). -/
theorem pumped_weight_level_two (za zb zc zR zx zy zD v2 : ℝ) (hza : 0 < za) (hzb : 0 < zb) (hzc : 0 < zc) (hzR : 0 < zR)
    (hzx : 0 < zx) (hzy : 0 < zy) (ezD : zD = za * (zb + zc) + zb * zc * zy)
    (ev2 : v2 = zx * zD + zR * (zb + za * zx)) :
    za * zx * zb + za * zx * (zc + zR) + zb * (zc * zx * zy + zR) = v2 := by
  subst ev2 ezD
  ring

/-- With the rates of the pumped centre inserted, the weight of level 3 equals v3 = zx·zy·zD + zR·(za + zb·zy). -/
theorem pumped_weight_level_three (za zb zc zR zx zy zD v3 : ℝ) (hza : 0 < za) (hzb : 0 < zb) (hzc : 0 < zc) (hzR : 0 < zR)
    (hzx : 0 < zx) (hzy : 0 < zy) (ezD : zD = za * (zb + zc) + zb * zc * zy)
    (ev3 : v3 = zx * zy * zD + zR * (za + zb * zy)) :
    (zc * zx * zy + zR) * zb * zy + (zc * zx * zy + zR) * za + zb * zy * za * zx = v3 := by
  subst ev3 ezD
  ring

/-- The difference v2 − v1, which is Z times the stationary inversion, equals the pump rate zR times zb·(1 − zy) − za·(1 − zx), minus the pump-independent term (1 − zx)·zD. -/
theorem inversion_weight_affine_in_pump_rate (za zb zc zR zx zy zD v1 v2 : ℝ) (hza : 0 < za) (hzb : 0 < zb) (hzc : 0 < zc)
    (hzR : 0 < zR) (hzx : 0 < zx) (hzy : 0 < zy) (ezD : zD = za * (zb + zc) + zb * zc * zy)
    (ev1 : v1 = zD + zR * (za + zb * zy)) (ev2 : v2 = zx * zD + zR * (zb + za * zx)) :
    v2 - v1 = zR * (zb * (1 - zy) - za * (1 - zx)) - (1 - zx) * zD := by
  subst ev2 ev1 ezD
  ring

/-- Z times the stationary net flow from level 1 to level 3 equals the product of the rates round the cycle 1→3→2→1 minus the product of the rates round the reverse cycle. -/
theorem net_flow_eq_difference_of_cycle_products (W12 W13 W21 W23 W31 W32 g1 g3 : ℝ) (hW12 : 0 < W12) (hW13 : 0 < W13) (hW21 : 0 < W21)
    (hW23 : 0 < W23) (hW31 : 0 < W31) (hW32 : 0 < W32)
    (eg1 : g1 = W12 * W13 + W12 * W23 + W13 * W32)
    (eg3 : g3 = W31 * W32 + W31 * W12 + W32 * W21) :
    W31 * g1 - W13 * g3 = W31 * W23 * W12 - W13 * W32 * W21 := by
  subst eg3 eg1
  ring

/-- For the pumped centre, Z times the stationary net flow from level 1 to level 3, thermal and pump transitions together, equals za·zb·zR·(1 − zx·zy). -/
theorem pumped_net_flow_one_to_three (za zb zc zR zx zy zD v1 v3 : ℝ) (hza : 0 < za) (hzb : 0 < zb) (hzc : 0 < zc)
    (hzR : 0 < zR) (hzx : 0 < zx) (hzy : 0 < zy) (ezD : zD = za * (zb + zc) + zb * zc * zy)
    (ev1 : v1 = zD + zR * (za + zb * zy)) (ev3 : v3 = zx * zy * zD + zR * (za + zb * zy)) :
    (zc * zx * zy + zR) * v1 - (zc + zR) * v3 = za * zb * zR * (1 - zx * zy) := by
  subst ev3 ev1 ezD
  ring

/-- The unnormalised weights of levels 1 and 3 differ by v1 − v3 = (1 − zx·zy)·zD, which does not contain the pump rate. -/
theorem weight_difference_one_three_independent_of_pump (za zb zc zR zx zy zD v1 v3 : ℝ) (hza : 0 < za) (hzb : 0 < zb) (hzc : 0 < zc)
    (hzR : 0 < zR) (hzx : 0 < zx) (hzy : 0 < zy) (ezD : zD = za * (zb + zc) + zb * zc * zy)
    (ev1 : v1 = zD + zR * (za + zb * zy)) (ev3 : v3 = zx * zy * zD + zR * (za + zb * zy)) :
    v1 - v3 = (1 - zx * zy) * zD := by
  subst ev3 ev1 ezD
  ring

end StationaryStateAndCycleCurrentOf
